import Mathlib

/-!
# Displaced maximum of a core-level photoemission line: two algebraic steps

A core-level photoemission line of a metal is modelled as a weighted sum of Lorentzians of equal width, assuming zero temperature, sudden creation of the hole and lifetime broadening alone. G is the half-width at half maximum, and x is the binding energy above threshold.

For the Doniach–Šunjić line, s is the asymmetry index (physically 0 < s < 1). With x = G tan θ, the maximum lies where (2 − s)(π/2 + θ) = π.

For a threshold line with one satellite, Dl is the satellite's excitation energy. With v = Dl − x, stationary points occur where the satellite-to-threshold weight ratio equals W(x) = x(G² + v²)²/[v(G² + x²)²]. Its logarithmic derivative is W′/W = 1/x + 1/v − 4x/(G² + x²) − 4v/(G² + v²). These relations are taken as given.
-/

open Real

namespace DisplacedMaximumOfACoreLevel

/-- For an asymmetry index s > 0 with s ≠ 2, the expression π/(2 − s) − π/2 for the angle θ of the Doniach–Šunjić maximum equals πs/(2(2 − s)). -/
theorem doniach_sunjic_peak_angle_closed_form (s : ℝ) (hs : 0 < s) (hne : 2 - s ≠ 0) (hne1 : 2 * (2 - s) ≠ 0) :
    π / (2 - s) - π / 2 = π * s / (2 * (2 - s)) := by
  field_simp
  ring

/-- For positive half-width G and splitting Dl, the expression for W′/W midway between the threshold line and the satellite, at x = v = Dl/2, equals 4(4G² − 3Dl²)/(Dl(4G² + Dl²)). -/
theorem two_line_log_derivative_at_midpoint (G Dl : ℝ) (hG : 0 < G) (hDl : 0 < Dl) :
    4 / Dl - 8 * (Dl / 2) / (G ^ 2 + Dl ^ 2 / 4) = 4 * (4 * G ^ 2 - 3 * Dl ^ 2) / (Dl * (4 * G ^ 2 + Dl ^ 2)) := by
  field_simp
  ring

end DisplacedMaximumOfACoreLevel
